import Mathlib

/-!
# Conversion of a partly cured thermoset from its glass transition

A partly cured thermosetting resin is treated as a mixture of fully cured network, with mass fraction w (the conversion), and unreacted monomer, with mass fraction 1 − w. The entropy is continuous at each glass transition, the entropy of mixing is the same in the glass and in the liquid or rubber, and the heat-capacity steps (liquid or rubber minus glass, per gram) are positive and constant. lam is the step of the network divided by that of the monomer. Ys = ln(Tg1/Tg0), where Tg0 and Tg1 are the absolute glass transition temperatures of monomer and network. With y = ln(Tg/Tg0) for the resin's own glass transition temperature Tg, the entropy balance reads (1 − w)·y = lam·w·(Ys − y).
-/

open Real

namespace ConversionOfAPartlyCuredThermoset

/-- The value y = Ys·lam·w/(1 − (1 − lam)·w) for the logarithm of the reduced glass transition temperature satisfies the entropy balance (1 − w)·y = lam·w·(Ys − y). -/
theorem log_glass_transition_satisfies_entropy_balance (w lam Ys : ℝ) (hw : 0 < w) (hlam : 0 < lam) (hYs : 0 < Ys) (hne : 1 - (1 - lam) * w ≠ 0) :
    (1 - w) * Ys * lam * w / (1 - (1 - lam) * w) = lam * w * (Ys - Ys * lam * w / (1 - (1 - lam) * w)) := by
  grind

/-- If the ratio r = y/Ys is given by lam·w/(1 − (1 − lam)·w), then the formula r/(r + lam·(1 − r)) returns the conversion w. -/
theorem conversion_recovered_from_log_ratio (w lam : ℝ) (hw : 0 < w) (hlam : 0 < lam)
    (hne : lam * w / (1 - (1 - lam) * w) + lam * (1 - lam * w / (1 - (1 - lam) * w)) ≠ 0)
    (hne1 : 1 - (1 - lam) * w ≠ 0) :
    lam * w / (1 - (1 - lam) * w) / (lam * w / (1 - (1 - lam) * w) + lam * (1 - lam * w / (1 - (1 - lam) * w))) = w := by
  grind

end ConversionOfAPartlyCuredThermoset
